import Mathlib

/-!
# Dutta–Horn relation for noise from thermally activated fluctuators

Independent fluctuators with relaxation times τ = τ₀ exp(E/kT) produce noise with spectrum S at angular frequency ω. D(E) is the variance per unit barrier energy E, independent of temperature. To leading order for slowly varying D, S = (2πkT/ω) D(E₀) with E₀ = −kT ln(ωτ₀). The frequency exponent is −∂ln S/∂ln ω at fixed temperature.

In the first theorem, w is ω, t0 is τ₀ and T is the temperature in units with k = 1. The barrier density is D(E) = 1 + E² in scaled units, and the constant factor 2π in S is dropped.

The second theorem concerns the full spectrum for D(E) = gE at E ≥ 0 and zero otherwise, with g a constant. With z = ωτ₀ < 1, y is −ln z, A is arctan z and B is the sum Σ (−1)ⁿ z²ⁿ⁺¹/(2n+1)² over n ≥ 0.
-/

open Real

namespace DuttaHornRelationForNoiseFrom

/-- For the leading-order spectrum S = (T/w)(1 + (T ln(w t0))²), the frequency exponent −∂ln S/∂ln w equals 1 − (∂ln S/∂ln T − 1)/ln(w t0), provided ln(w t0) ≠ 0. -/
theorem dutta_horn_relation_for_quadratic_barrier_density (T w t0 : ℝ) (hT : 0 < T) (hw : 0 < w) (ht0 : 0 < t0) (hne : log (w * t0) ≠ 0) :
    (-w) * deriv (fun w ↦ log (T / w * (1 + (T * log (w * t0)) ^ 2))) w = 1 - (T * deriv (fun T ↦ log (T / w * (1 + (T * log (w * t0)) ^ 2))) T - 1) / log (w * t0) := by
  have hder1 : HasDerivAt (fun w ↦ log (T / w * (1 + (T * log (w * t0)) ^ 2))) _ w :=
    (((hasDerivAt_const _ T).fun_div (hasDerivAt_id' _) (by positivity)).fun_mul ((((((hasDerivAt_id' _).mul_const t0).log (by positivity)).const_mul T).fun_pow 2).const_add 1)).log (by positivity)
  have hder2 : HasDerivAt (fun T ↦ log (T / w * (1 + (T * log (w * t0)) ^ 2))) _ T :=
    (((hasDerivAt_id' _).div_const w).fun_mul ((((hasDerivAt_id' _).mul_const (log (w * t0))).fun_pow 2).const_add 1)).log (by positivity)
  rw [hder1.deriv, hder2.deriv]
  field_simp
  ring

/-- The Dutta–Horn exponent 1 + 1/y minus the direct exponent 1 + (π − 2A)/(πy + 2B) equals 2(yA + B)/(y(πy + 2B)). -/
theorem dutta_horn_exponent_sub_direct_exponent (A B y : ℝ) (hA : 0 < A) (hB : 0 < B) (hy : 0 < y) :
    1 / y - (π - 2 * A) / (π * y + 2 * B) = 2 * (y * A + B) / (y * (π * y + 2 * B)) := by
  field_simp
  ring

end DuttaHornRelationForNoiseFrom
